import Mathlib

/-!
# Restricted Hartree–Fock dissociation limit of H₂ as a function of the orbital exponent

H₂ is treated nonrelativistically in atomic units, with the protons fixed at a distance R. Each proton carries one normalised Slater function (z³/π)^(1/2)·exp(−zr), where r is the distance from that proton. The orbital exponent z > 0 does not depend on R, and terms exponentially small in zR are dropped.

One atom then has the energy z²/2 − z, and two electrons in the same function repel with the energy 5z/8. Restricted Hartree–Fock (RHF) theory gives the ionic configurations the weight 1/2, so its energy at infinite separation is z² − 2z + 5z/16. This expression is taken as given; the theorems are algebraic rearrangements involving it. The dissociation error is measured from two exact ground-state hydrogen atoms, with total energy −1 hartree, and is therefore this limit plus 1.
-/

open Real

namespace RestrictedHartreeFockDissociationLimitOf

/-- The RHF dissociation error z² − 2z + 5z/16 + 1 is the sum of (z − 1)², the contribution of the atomic exponent, and 5z/16, the contribution of the ionic weight. -/
theorem rhf_dissociation_error_eq_exponent_term_add_ionic_term (z : ℝ) (hz : 0 < z) :
    z ^ 2 - 2 * z + 5 * z / 16 + 1 = (z - 1) ^ 2 + 5 * z / 16 := by
  ring

/-- The RHF energy at infinite separation, z² − 2z + 5z/16, equals (z − 27/32)² − (27/32)². -/
theorem rhf_dissociation_limit_completed_square (z : ℝ) (hz : 0 < z) :
    z ^ 2 - 2 * z + 5 * z / 16 = (z - 27 / 32) ^ 2 - (27 / 32) ^ 2 := by
  ring

end RestrictedHartreeFockDissociationLimitOf
